import Mathlib

/-!
# Common tangent and response functions at a first-order coexistence line

Two phases of one pure substance coexist at equal pressure and chemical potential, with interface energy left out. All extensive quantities are molar.

In a model in dimensionless form, phase i = 1, 2 has the Helmholtz energy uᵢ + kb·(V − wᵢ)²/2 at temperature T and volume V. Here uᵢ is its minimum over V, wᵢ the volume at that minimum, and kb the second derivative with respect to V, the same for both phases. Pc is the coexistence pressure, and muc is the chemical potential of phase 1 at Pc, which is the intercept of its tangent at V = 0.

For a single phase at a coexistence point, tm is the temperature, cpm the heat capacity at constant pressure, vm the volume, am the thermal expansivity, km the isothermal compressibility and sm the slope dP/dT of the coexistence line.
-/

open Real

namespace CommonTangentAndResponseFunctionsAt

/-- In the model with the given u1, u2, w1 and w2, the two phases have the same chemical potential at the pressure Pc = −(u2 − u1)/(w2 − w1). -/
theorem chemical_potentials_equal_at_coexistence_pressure (T kb u1 u2 w1 w2 Pc muc : ℝ) (hT : 0 < T) (hkb : 0 < kb) (hne : w2 - w1 ≠ 0)
    (eu1 : u1 = (-T ^ 2) / 2) (eu2 : u2 = 1 - T ^ 2 / 3) (ew1 : w1 = 3 + T / 10)
    (ew2 : w2 = 2 + T / 5) (ePc : Pc = (-(u2 - u1)) / (w2 - w1))
    (emuc : muc = u1 + Pc * w1 - Pc ^ 2 / (2 * kb)) :
    muc = u2 + Pc * w2 - Pc ^ 2 / (2 * kb) := by
  subst emuc ePc ew2 ew1 eu2 eu1
  grind

/-- With C_V/T written as C_p/T − Vα²/κ, the expression C_V/T + Vκ(s − α/κ)² equals C_p/T − 2sVα + s²Vκ. -/
theorem constant_volume_form_eq_constant_pressure_form (cpm tm vm am km sm : ℝ) (hcpm : 0 < cpm) (htm : 0 < tm) (hvm : 0 < vm) (ham : 0 < am)
    (hkm : 0 < km) (hsm : 0 < sm) :
    cpm / tm - vm * am ^ 2 / km + vm * km * (sm - am / km) ^ 2 = cpm / tm - 2 * sm * vm * am + sm ^ 2 * vm * km := by
  field_simp
  ring

end CommonTangentAndResponseFunctionsAt
